import Mathlib

/-!
# Soft Cubic Crystals and Frequency Extrema: Two Identities

The setting is the lattice vibrations of a harmonic cubic crystal. The first theorem concerns long acoustic waves at the elastic stability limit C₁₁ = C₁₂. There kk is C₁₂/C₄₄, so kk − 1 is C₁₁/C₄₄ − 1 and kk + 1 is C₁₂/C₄₄ + 1. The unit propagation direction (x, y, z) has z = u and azimuth ph about the z axis, measured from the x axis; e2 is x²y² + y²z² + z²x² and e3 is x²y²z². The determinant of the Christoffel matrix divided by C₄₄³ is dsoft.

The second theorem concerns a branch near a frequency extremum with nonzero curvatures. There dd is the positive frequency distance from the extremum, and wave-vector coordinates are rescaled so that dd is half the squared distance from the extremal point. The surface of constant frequency is then a sphere of radius √(2·dd).
-/

open Real

namespace SoftCubicCrystalsAndFrequencyExtrema

/-- At C₁₁ = C₁₂, the scaled Christoffel determinant in the form given by the general characteristic cubic, with e2 and e3 written in terms of u and ph, equals kk(1 − 4·e2 + 12·e3) + 4·e3. -/
theorem christoffel_det_at_equal_c11_c12 (u ph kk e2 e3 dsoft : ℝ) (hu : 0 < u) (hph : 0 < ph) (hkk : 0 < kk)
    (ee2 : e2 = u ^ 2 * (1 - u ^ 2) + (1 - u ^ 2) ^ 2 * (sin (2 * ph)) ^ 2 / 4)
    (ee3 : e3 = u ^ 2 * (1 - u ^ 2) ^ 2 * (sin (2 * ph)) ^ 2 / 4)
    (edsoft : dsoft = kk * (1 - 4 * e2 + 12 * e3) + 4 * e3) :
    1 + (kk - 1) + ((kk - 1) ^ 2 - (kk + 1) ^ 2) * (u ^ 2 * (1 - u ^ 2) + (1 - u ^ 2) ^ 2 * (sin (2 * ph)) ^ 2 / 4) + (kk - 1 - (kk + 1)) ^ 2 * (kk - 1 + 2 * (kk + 1)) * (u ^ 2 * (1 - u ^ 2) ^ 2 * (sin (2 * ph)) ^ 2 / 4) = dsoft := by
  subst edsoft ee3 ee2
  ring

/-- The rescaled wave-vector volume inside the sphere of constant frequency, 4π/3 · (√(2·dd))³, has the derivative 4π√(2·dd) with respect to the frequency distance dd. -/
theorem deriv_volume_inside_constant_frequency_sphere (dd : ℝ) (hdd : 0 < dd) :
    deriv (fun dd ↦ 4 * π / 3 * (√(2 * dd)) ^ 3) dd = 4 * π * √(2 * dd) := by
  have hder : HasDerivAt (fun dd ↦ 4 * π / 3 * (√(2 * dd)) ^ 3) _ dd :=
    ((((hasDerivAt_id' _).const_mul 2).sqrt (by positivity)).fun_pow 3).const_mul (4 * π / 3)
  rw [hder.deriv]
  field_simp
  ring

end SoftCubicCrystalsAndFrequencyExtrema
